import Mathlib

/-!
# Dislocation unbinding and the translational exponent at two-dimensional melting

A classical triangular solid of spacing a melts by unbinding dilute dislocations. Its Lamé coefficients are mu (shear modulus) and lam, its two-dimensional Young modulus is Ymod, and its Poisson ratio is Pois.

With y the dislocation fugacity, z = Ymod·a²/(8πk_BT) − 2 and l the logarithm of the length cutoff, the second-order renormalisation flow is taken as dz/dl = −ca·y², dy/dl = −z·y + cb·y². Here ca and cb are positive constants, and w = y/z.

Translational correlations at reciprocal lattice vector G decay as r^(−η), with η = k_BT·G²(3mu + lam)/(4π·mu(2mu + lam)). This formula and the melting criterion k_BT = Ymod·a²/(16π) are premises. The exponent etam is η at melting for the shortest G, with G² = 16π²/(3a²); there the moduli take their renormalised, long-wavelength values.
-/

open Real

namespace DislocationUnbindingAndTheTranslationalExponent

/-- For positive Lamé coefficients, the compliance (1 + Pois)/Ymod equals 1/(2mu). -/
theorem one_add_poisson_div_young_eq_inv_two_shear (mu lam Pois Ymod : ℝ) (hmu : 0 < mu) (hlam : 0 < lam)
    (ePois : Pois = lam / (2 * mu + lam))
    (eYmod : Ymod = 4 * mu * (mu + lam) / (2 * mu + lam)) :
    (1 + Pois) / Ymod = 1 / (2 * mu) := by
  subst eYmod ePois
  field_simp
  ring

/-- For positive y and z, the chain rule applied to the second-order flow gives the ratio w = y/z the rate dw/dl = −y(1 − cb·w − ca·w²). -/
theorem flow_rate_of_fugacity_ratio (y z ca cb : ℝ) (hy : 0 < y) (hz : 0 < z) (hca : 0 < ca) (hcb : 0 < cb) :
    deriv (fun y ↦ y / z) y * ((-z) * y + cb * y ^ 2) + deriv (fun z ↦ y / z) z * ((-ca) * y ^ 2) = (-y) * (1 - cb * (y / z) - ca * (y / z) ^ 2) := by
  have hder1 : HasDerivAt (fun y ↦ y / z) _ y :=
    (hasDerivAt_id' _).div_const z
  have hder2 : HasDerivAt (fun z ↦ y / z) _ z :=
    (hasDerivAt_const _ y).fun_div (hasDerivAt_id' _) (by positivity)
  rw [hder1.deriv, hder2.deriv]
  field_simp
  ring

/-- For positive z and w with dw/dl ≠ 0, the quotient of (dz/dl)/z by dw/dl, which is the slope d(ln z)/dw along the flow, equals ca·w/(1 − cb·w − ca·w²). -/
theorem slope_of_log_z_against_fugacity_ratio (z w ca cb : ℝ) (hz : 0 < z) (hw : 0 < w) (hca : 0 < ca) (hcb : 0 < cb)
    (hne : (-(w * z)) * (1 - cb * w - ca * w ^ 2) ≠ 0) (hne1 : 1 - cb * w - ca * w ^ 2 ≠ 0) :
    (-ca) * (w * z) ^ 2 / z / ((-(w * z)) * (1 - cb * w - ca * w ^ 2)) = ca * w / (1 - cb * w - ca * w ^ 2) := by
  field_simp

/-- For positive Lamé coefficients, inserting the melting criterion into the translational exponent of the shortest reciprocal lattice vectors gives etam = (mu + lam)(3mu + lam)/(3(2mu + lam)²). -/
theorem melting_exponent_in_lame_coefficients (mu lam Ymod etam : ℝ) (hmu : 0 < mu) (hlam : 0 < lam)
    (eYmod : Ymod = 4 * mu * (mu + lam) / (2 * mu + lam))
    (eetam : etam = Ymod / (16 * π) * (16 * π ^ 2 / 3) * (3 * mu + lam) / (4 * π * mu * (2 * mu + lam))) :
    etam = (mu + lam) * (3 * mu + lam) / (3 * (2 * mu + lam) ^ 2) := by
  subst eetam eYmod
  field_simp

/-- For positive Lamé coefficients, the translational exponent at melting is etam = 1/3 − (1 − Pois)²/12. -/
theorem melting_exponent_in_poisson_ratio (mu lam Pois Ymod etam : ℝ) (hmu : 0 < mu) (hlam : 0 < lam)
    (ePois : Pois = lam / (2 * mu + lam))
    (eYmod : Ymod = 4 * mu * (mu + lam) / (2 * mu + lam))
    (eetam : etam = Ymod / (16 * π) * (16 * π ^ 2 / 3) * (3 * mu + lam) / (4 * π * mu * (2 * mu + lam))) :
    etam = 1 / 3 - (1 - Pois) ^ 2 / 12 := by
  subst eetam eYmod ePois
  field_simp
  ring

/-- For lam = 0 and any positive shear modulus, the translational exponent of the shortest reciprocal lattice vectors at melting equals 1/4. -/
theorem melting_exponent_eq_one_quarter_at_zero_lam (mu : ℝ) (hmu : 0 < mu) (hne : 4 * π * mu * (2 * mu + 0) ≠ 0) (hne1 : 2 * mu + 0 ≠ 0) :
    4 * mu * (mu + 0) / (2 * mu + 0) / (16 * π) * (16 * π ^ 2 / 3) * (3 * mu + 0) / (4 * π * mu * (2 * mu + 0)) = 1 / 4 := by
  field_simp
  ring

end DislocationUnbindingAndTheTranslationalExponent
